import Mathlib

/-!
# Cyclotron orbits and belt current in the radio-frequency size effect of a metal plate

A metal plate has its normal along x, a static magnetic field in its plane along z and a radio-frequency electric field along y. Electrons on a cylindrical belt of the Fermi surface move on circular orbits, with centre X, radius r and cyclotron frequency w at time t.

For the belt current, e1 is the elementary charge, m1 the cyclotron mass, h1 the reduced Planck constant, w1 the cyclotron frequency, k1 the cylinder's radius (half its width) and K1 its length along k_z. The background has conductivity b1, and the skin field varies as e^(−c1·x). g1 stands for ν = 1/τ − iω, with relaxation time τ and angular frequency ω of the driving field. Both c1 and ν are complex in the plate, but c1 and g1 are positive real numbers here. The orbit response coefficient is Λ = e1²m1w1²/(2π⁴h1²g1).
-/

open Real

namespace CyclotronOrbitsAndBeltCurrentIn

/-- For an orbit with x = X + r sin(wt) and v_y = w r sin(wt), the time derivative of v_y equals w times the time derivative of x. -/
theorem deriv_orbit_velocity_y_eq_cyclotron_frequency_mul_deriv_position_x (t r X w : ℝ) (ht : 0 < t) (hr : 0 < r) (hX : 0 < X) (hw : 0 < w) :
    deriv (fun t ↦ w * r * sin (w * t)) t = w * deriv (fun t ↦ X + r * sin (w * t)) t := by
  have hder1 : HasDerivAt (fun t ↦ w * r * sin (w * t)) _ t :=
    ((hasDerivAt_id' _).const_mul w).sin.const_mul (w * r)
  have hder2 : HasDerivAt (fun t ↦ X + r * sin (w * t)) _ t :=
    (((hasDerivAt_id' _).const_mul w).sin.const_mul r).const_add X
  rw [hder1.deriv, hder2.deriv]
  ring

/-- With the orbit radius R = h1k1/(m1w1), the belt parameter πRΛK1/(2·b1·c1) equals 2σ₁/(π·b1·c1·D). Here D = 2R is the orbit diameter and σ₁ = k1²K1e1²/(4π²m1g1) is the belt's conductivity without a magnetic field. -/
theorem belt_parameter_from_orbit_response_eq_from_conductivity (e1 m1 h1 w1 k1 K1 g1 c1 b1 : ℝ) (he1 : 0 < e1) (hm1 : 0 < m1) (hh1 : 0 < h1)
    (hw1 : 0 < w1) (hk1 : 0 < k1) (hK1 : 0 < K1) (hg1 : 0 < g1) (hc1 : 0 < c1) (hb1 : 0 < b1) :
    π * (h1 * k1 / (m1 * w1)) * (e1 ^ 2 * m1 * w1 ^ 2 / (2 * π ^ 4 * h1 ^ 2 * g1)) * K1 / (2 * b1 * c1) = 2 * (k1 ^ 2 * K1 / (4 * π ^ 2) * e1 ^ 2 / (m1 * g1)) / (π * b1 * c1 * 2 * h1 * k1 / (m1 * w1)) := by
  field_simp
  ring

end CyclotronOrbitsAndBeltCurrentIn
